import Mathlib

/-!
# Double-gate transistor with unequal gate work functions: two identities for the threshold shift

A long-channel double-gate transistor has an undoped body between two equal, charge-free oxides. Its gates share one voltage but differ in work function. Electrons follow Boltzmann statistics. With their charge neglected, the potential is linear across the body, and z is the potential drop across the body divided by the thermal voltage k_BT/q, where q is the elementary charge. At equal gate voltage and mean work function, the electron number per area is S(z) = sinh(z/2)/(z/2) times that for identical gates, so the threshold falls by (k_BT/q) ln S(z).

To estimate the neglected charge's effect, consider a sheet of ν electrons per area in the body, at fixed gate potentials. The symbols a and b are the sums of layer thickness over absolute permittivity from the sheet to each of the two gates. By Gauss's law, the sheet lowers its own potential by qν·ab/(a + b).
-/

open Real

namespace DoubleGateTransistorWithUnequalGate

/-- For a positive reduced potential drop z, the logarithm of the ratio of electron densities per area, S(z) = sinh(z/2)/(z/2), has the derivative 1/(2 tanh(z/2)) − 1/z with respect to z. -/
theorem deriv_log_electron_density_ratio (z : ℝ) (hz : 0 < z) :
    deriv (fun z ↦ log (sinh (z / 2) / (z / 2))) z = 1 / (2 * tanh (z / 2)) - 1 / z := by
  have hder : HasDerivAt (fun z ↦ log (sinh (z / 2) / (z / 2))) _ z :=
    (((hasDerivAt_id' _).div_const 2).sinh.fun_div ((hasDerivAt_id' _).div_const 2) (by positivity)).log (by positivity)
  rw [hder.deriv]
  rw [Real.tanh_eq_sinh_div_cosh]
  field_simp

/-- For positive a and b, the factor ab/(a + b) in the potential lowering at an electron sheet equals (a + b)/4 minus the asymmetry term (a − b)²/(4(a + b)). -/
theorem sheet_potential_factor_eq_quarter_sum_sub_asymmetry (a b : ℝ) (ha : 0 < a) (hb : 0 < b) :
    a * b / (a + b) = (a + b) / 4 - (a - b) ^ 2 / (4 * (a + b)) := by
  field_simp
  ring

end DoubleGateTransistorWithUnequalGate
